import Mathlib

/-!
# Self-bias and peak sheath voltages in a capacitive discharge

A capacitive rf discharge burns between a powered and a grounded electrode. Each sheath voltage is the potential at the plasma edge minus that of the metal. The applied rf voltage plus the dc self-bias equals the grounded minus the powered sheath voltage. At the maximum of the applied voltage the grounded sheath voltage peaks and the powered one is zero; at the minimum the roles are exchanged.

Pa is the maximum of the applied rf voltage without its dc part, and Pb is minus its minimum; both are positive. ee > 0 is the symmetry parameter, the peak grounded sheath voltage divided by the peak powered one. etas is the dc self-bias of the powered electrode against ground. The peak sheath voltages are thus Pa + etas (grounded) and Pb − etas (powered).
-/

open Real

namespace SelfBiasAndPeakSheathVoltages

/-- If the self-bias is −(Pa − ee·Pb)/(1 + ee), the peak voltage across the grounded sheath is ee times the peak voltage across the powered sheath. -/
theorem grounded_peak_voltage_eq_symmetry_parameter_mul_powered (Pa Pb ee etas : ℝ) (hPa : 0 < Pa) (hPb : 0 < Pb) (hee : 0 < ee)
    (eetas : etas = (-(Pa - ee * Pb)) / (1 + ee)) :
    Pa + etas = ee * (Pb - etas) := by
  subst eetas
  field_simp
  ring

/-- With the same self-bias, the peak voltage across the powered sheath is the peak-to-peak applied voltage Pa + Pb divided by 1 + ee. -/
theorem powered_peak_voltage_eq_peak_to_peak_div (Pa Pb ee etas : ℝ) (hPa : 0 < Pa) (hPb : 0 < Pb) (hee : 0 < ee)
    (eetas : etas = (-(Pa - ee * Pb)) / (1 + ee)) :
    Pb - etas = (Pa + Pb) / (1 + ee) := by
  subst eetas
  field_simp
  ring

/-- The derivative of the self-bias −(Pa − ee·Pb)/(1 + ee) with respect to the symmetry parameter ee, at fixed Pa and Pb, is the peak-to-peak applied voltage divided by (1 + ee)². -/
theorem deriv_self_bias_wrt_symmetry_parameter (Pa Pb ee : ℝ) (hPa : 0 < Pa) (hPb : 0 < Pb) (hee : 0 < ee) :
    deriv (fun ee ↦ (-(Pa - ee * Pb)) / (1 + ee)) ee = (Pa + Pb) / (1 + ee) ^ 2 := by
  have hder : HasDerivAt (fun ee ↦ (-(Pa - ee * Pb)) / (1 + ee)) _ ee :=
    (((hasDerivAt_id' _).mul_const Pb).const_sub Pa).fun_neg.fun_div ((hasDerivAt_id' _).const_add 1) (by positivity)
  rw [hder.deriv]
  ring

end SelfBiasAndPeakSheathVoltages
